import Mathlib

/-!
# Electron gyration and the right-hand wave in a cold magnetised plasma

Waves of angular frequency ω travel along a field B₀ > 0 in the z direction through a uniform, cold, collisionless plasma with immobile ions. Electrons have charge −e and mass m; g = ω_c = eB₀/m, and t is time. A right-hand (R) field E₀(cos gt, sin gt) at the cyclotron frequency drives the electron velocity (vx, vy) by

dvx/dt = −a cos gt − g·vy, dvy/dt = −a sin gt + g·vx,

where a = eE₀/m; free motion has a = 0.

With w = ω and p = ω_p, the plasma frequency, the R wave's squared refractive index is taken as N_R² = 1 − p²/(w(w − ω_c)). Wrongly replacing ω_c by −ω_c counts the charge's sign twice and gives 1 − p²/(w(w + ω_c)). For ω_c > ω, d = ω_c − ω.
-/

open Real

namespace ElectronGyrationAndTheRightHand

/-- For the right-hand rotation (vx, vy) = (cos gt, sin gt), the time derivative of vx is −g sin gt, as the x equation of free electron motion requires. -/
theorem free_gyration_x_equation (g t : ℝ) (hg : 0 < g) (ht : 0 < t) :
    deriv (fun t ↦ cos (g * t)) t = (-g) * sin (g * t) := by
  have hder : HasDerivAt (fun t ↦ cos (g * t)) _ t :=
    ((hasDerivAt_id' _).const_mul g).cos
  rw [hder.deriv]
  ring

/-- For the same rotation, the time derivative of vy = sin gt is g cos gt, as the y equation of free electron motion requires. -/
theorem free_gyration_y_equation (g t : ℝ) (hg : 0 < g) (ht : 0 < t) :
    deriv (fun t ↦ sin (g * t)) t = g * cos (g * t) := by
  have hder : HasDerivAt (fun t ↦ sin (g * t)) _ t :=
    ((hasDerivAt_id' _).const_mul g).sin
  rw [hder.deriv]
  ring

/-- The velocity (vx, vy) = −at(cos gt, sin gt), whose amplitude grows linearly in time, satisfies the x equation of motion in an R field at the cyclotron frequency. -/
theorem resonant_velocity_x_equation (g t a vy : ℝ) (hg : 0 < g) (ht : 0 < t) (ha : 0 < a) (evy : vy = (-a) * t * sin (g * t)) :
    deriv (fun t ↦ (-a) * t * cos (g * t)) t = (-a) * cos (g * t) - g * vy := by
  subst evy
  have hder : HasDerivAt (fun t ↦ (-a) * t * cos (g * t)) _ t :=
    ((hasDerivAt_id' _).const_mul (-a)).fun_mul ((hasDerivAt_id' _).const_mul g).cos
  rw [hder.deriv]
  ring

/-- The velocity (vx, vy) = −at(cos gt, sin gt) satisfies the y equation of motion in an R field at the cyclotron frequency. -/
theorem resonant_velocity_y_equation (g t a vx : ℝ) (hg : 0 < g) (ht : 0 < t) (ha : 0 < a) (evx : vx = (-a) * t * cos (g * t)) :
    deriv (fun t ↦ (-a) * t * sin (g * t)) t = (-a) * sin (g * t) + g * vx := by
  subst evx
  have hder : HasDerivAt (fun t ↦ (-a) * t * sin (g * t)) _ t :=
    ((hasDerivAt_id' _).const_mul (-a)).fun_mul ((hasDerivAt_id' _).const_mul g).sin
  rw [hder.deriv]
  ring

/-- At ω_c = ω, the wrong-sign expression for N_R² takes the finite value 1 − ω_p²/(2ω²). -/
theorem wrong_sign_index_sq_at_cyclotron_frequency (w p : ℝ) (hw : 0 < w) (hp : 0 < p) :
    1 - p ^ 2 / (w * (w + w)) = 1 - p ^ 2 / (2 * w ^ 2) := by
  ring

/-- When the cyclotron frequency exceeds the wave frequency by d > 0, the correct N_R² equals 1 + ω_p²/(ωd). -/
theorem right_hand_index_sq_below_cyclotron_frequency (w p d : ℝ) (hw : 0 < w) (hp : 0 < p) (hd : 0 < d) (hne : w * (w - (w + d)) ≠ 0) :
    1 - p ^ 2 / (w * (w - (w + d))) = 1 + p ^ 2 / (w * d) := by
  ring

end ElectronGyrationAndTheRightHand
